import Mathlib

/-!
# Landau parameters and chemical potential of the dilute hard-sphere Fermi gas

Consider spin-1/2 hard-sphere fermions (mass m, diameter a) at zero temperature, through second order in y = k_F·a. Integral values and closed forms are hypotheses.

k1, k2, k3 are wave-vector components. sn = sin(θ/2), with θ the angle between two Fermi-surface momenta; Ls = L(sn), where L(s) = ln((1+s)/(1−s)). The quasiparticle interaction is g(fsy + fay σ·σ′), with g = 4πħ²a/m; Aang and Bang are its second-order Fermi-sea integrals. Im0, Im2, Im4 are ∫₀¹sⁿL(s)ds for n=0,2,4. F0sy, F1sy (spin-symmetric) and F0ay, F1ay (spin-antisymmetric) are the Landau parameters with l=0,1.

At p = k/k_F the quasiparticle energy, in units of the free Fermi energy, is p²+4y/(3π)+y²S(p)/(2π⁴). S1 = S(1), and muy is the chemical potential in these units. In the integral for S(p), u is a direction cosine, wp = √(1−p²(1−u²)), and phpu = φ(pu), where φ(t) = π[2t+(1−t²)L(t)].
-/

open Real

namespace LandauParametersAndChemicalPotentialOf

/-- For one Cartesian component of a momentum-conserving collision k1, k2 → k3, k1 + k2 − k3, the initial minus the final kinetic energy, in units of ħ²/m, equals −(k1 − k3)(k2 − k3). -/
theorem energy_denominator_factorizes (k1 k2 k3 : ℝ) :
    (k1 ^ 2 + k2 ^ 2 - k3 ^ 2 - (k1 + k2 - k3) ^ 2) / 2 = (-(k1 - k3)) * (k2 - k3) := by
  ring

/-- With the given closed forms, the interaction between parallel spins in units of g, fsy + fay, equals 2·(y/(2π²))·Bang. -/
theorem parallel_spin_interaction_from_closed_forms (sn y Ls Bang fay fsy : ℝ) (hsn : 0 < sn) (hy : 0 < y) (hne : 1 - sn ≠ 0)
    (eLs : Ls = log ((1 + sn) / (1 - sn)))
    (eBang : Bang = π * (1 + (1 - sn ^ 2) * Ls / (2 * sn)))
    (efay : fay = (-(1 + 2 * y / π * (1 - sn * Ls / 2))) / 2)
    (efsy : fsy = (1 + 2 * y / π * (2 + (1 - 2 * sn ^ 2) * Ls / (2 * sn))) / 2) :
    fsy + fay = 2 * (y / (2 * π ^ 2)) * Bang := by
  subst efsy efay eBang eLs
  field_simp
  ring

/-- With the given closed forms, the interaction between antiparallel spins in units of g, fsy − fay, equals 1 + 2·(y/(2π²))·(Aang + Bang). -/
theorem antiparallel_spin_interaction_from_closed_forms (sn y Ls Aang Bang fay fsy : ℝ) (hsn : 0 < sn) (hy : 0 < y) (hne : 1 - sn ≠ 0)
    (eLs : Ls = log ((1 + sn) / (1 - sn))) (eAang : Aang = 2 * π * (1 - sn * Ls / 2))
    (eBang : Bang = π * (1 + (1 - sn ^ 2) * Ls / (2 * sn)))
    (efay : fay = (-(1 + 2 * y / π * (1 - sn * Ls / 2))) / 2)
    (efsy : fsy = (1 + 2 * y / π * (2 + (1 - 2 * sn ^ 2) * Ls / (2 * sn))) / 2) :
    fsy - fay = 1 + 2 * (y / (2 * π ^ 2)) * (Aang + Bang) := by
  subst efsy efay eBang eAang eLs
  field_simp
  ring

/-- In the integrand of S(p), the contribution −π[(wp − pu)² − (wp + pu)²]·φ(pu) of two opposite rays, with direction cosines u and −u, equals 4π·p·u·wp·φ(pu). -/
theorem opposite_ray_contributions_combine (u p phpu wp : ℝ) (hu : 0 < u) (hp : 0 < p) (hne : 1 - p * u ≠ 0)
    (ephpu : phpu = π * (2 * p * u + (1 - p ^ 2 * u ^ 2) * log ((1 + p * u) / (1 - p * u))))
    (ewp : wp = √(1 - p ^ 2 * (1 - u ^ 2))) :
    (-π) * ((wp - p * u) ^ 2 - (wp + p * u) ^ 2) * phpu = 4 * π * p * u * wp * phpu := by
  subst ewp ephpu
  ring

/-- Given S1 = 8π²(11 − 2 ln 2)/15, the quasiparticle energy at p = 1 equals the chemical potential 1 + 4y/(3π) + 4(11 − 2 ln 2)y²/(15π²), both in units of the free Fermi energy. -/
theorem chemical_potential_from_energy_at_fermi_surface (y S1 muy : ℝ) (hy : 0 < y) (eS1 : S1 = 8 * π ^ 2 * (11 - 2 * log 2) / 15)
    (emuy : muy = 1 + 4 * y / (3 * π) + 4 * (11 - 2 * log 2) * y ^ 2 / (15 * π ^ 2)) :
    1 + 4 * y / (3 * π) + y ^ 2 * S1 / (2 * π ^ 4) = muy := by
  subst emuy eS1
  field_simp
  ring

end LandauParametersAndChemicalPotentialOf
